import Mathlib

/-!
# Eckart streaming in a closed cylinder: velocity at the beam edge and on the axis

A sound beam of radius a runs along the axis of a long closed cylinder of radius a + d, also written Rs, filled with a Newtonian liquid; d is the distance from the beam edge to the wall. Absorption of the sound exerts a uniform force per unit volume f1 on the liquid along the beam, and none outside it. The streaming is steady, laminar and parallel to the axis, with no slip at the wall. The shear viscosity is m. The derivative of the mean pressure with respect to position along the beam direction is g1 when left general, and Gs when it has the value that makes the net volume flux through a cross-section zero.
-/

open Real

namespace EckartStreamingInAClosedCylinder

/-- At the beam edge, the formula for the streaming velocity inside the beam gives the same value as the formula for the velocity outside it. -/
theorem inner_and_outer_velocity_agree_at_beam_edge (a d f1 m g1 : ℝ) (ha : 0 < a) (hd : 0 < d) (hf1 : 0 < f1) (hm : 0 < m) (hg1 : 0 < g1) :
    (-g1) * ((a + d) ^ 2 - a ^ 2) / (4 * m) + f1 * a ^ 2 * log ((a + d) / a) / (2 * m) + f1 * (a ^ 2 - a ^ 2) / (4 * m) = (-g1) * ((a + d) ^ 2 - a ^ 2) / (4 * m) + f1 * a ^ 2 * log ((a + d) / a) / (2 * m) := by
  ring

/-- With the pressure gradient Gs, the formula for the streaming velocity inside the beam, taken on the axis, equals f1 a²/(4m) · (2 ln(Rs/a) − 1 + a²/Rs²). -/
theorem axial_velocity_at_zero_flux_pressure_gradient (a d f1 m Rs Gs : ℝ) (ha : 0 < a) (hd : 0 < d) (hf1 : 0 < f1) (hm : 0 < m)
    (eRs : Rs = a + d) (eGs : Gs = f1 * a ^ 2 / Rs ^ 2 * (2 - a ^ 2 / Rs ^ 2)) :
    (-Gs) * ((a + d) ^ 2 - 0 ^ 2) / (4 * m) + f1 * a ^ 2 * log ((a + d) / a) / (2 * m) + f1 * (a ^ 2 - 0 ^ 2) / (4 * m) = f1 * a ^ 2 / (4 * m) * (2 * log (Rs / a) - 1 + a ^ 2 / Rs ^ 2) := by
  subst eGs eRs
  field_simp
  ring

end EckartStreamingInAClosedCylinder
